import Mathlib

/-!
# Edge energies of small crystals: cube, square prism and truncated octahedron

The excess free energy of a small polyhedral crystal is taken as a sum of facet, edge and vertex terms with size-independent coefficients.

Cube: s is the side, g the surface energy per area, ed the line energy per edge length, vt the energy per vertex, and dl the increase of the side when the boundary is displaced.

Square prism with base edge a and height c: gb and gs are the surface energies of bases and sides, eb and es the line energies of base edges and upright edges, and uu = 1/a. At fixed volume the energy is least for c/a = (gb + 2·eb·uu)/(gs + 2·es·uu).

Truncated octahedra of N fcc atoms, all edges with equally many atoms: an atom with Z nearest neighbours has excess energy e_Z = (12 − Z)J/2, with J the energy per bond. The energy term proportional to (N/16)^(1/3) has coefficient 36e₇ − (63/4)e₈ − 39e₉.
-/

open Real

namespace EdgeEnergiesOfSmallCrystalsCube

/-- The energy of the cube keeps its form when written with the side s + dl instead of s. The line energy is then ed − g·dl, and the vertex energy is vt + 3g·dl²/4 − 3ed·dl/2. -/
theorem cube_energy_with_displaced_boundary (s g ed vt dl : ℝ) (hs : 0 < s) (hg : 0 < g) (hed : 0 < ed) (hvt : 0 < vt) (hdl : 0 < dl) :
    6 * g * s ^ 2 + 12 * ed * s + 8 * vt = 6 * g * (s + dl) ^ 2 + 12 * (ed - g * dl) * (s + dl) + 8 * (vt + 3 * g * dl ^ 2 / 4 - 3 * ed * dl / 2) := by
  ring

/-- The derivative of the prism's equilibrium ratio c/a with respect to the inverse base edge uu is 2(eb·gs − es·gb)/(gs + 2·es·uu)². -/
theorem deriv_prism_aspect_ratio_wrt_inverse_base_edge (gb gs eb es uu : ℝ) (hgb : 0 < gb) (hgs : 0 < gs) (heb : 0 < eb) (hes : 0 < es)
    (huu : 0 < uu) :
    deriv (fun uu ↦ (gb + 2 * eb * uu) / (gs + 2 * es * uu)) uu = 2 * (eb * gs - es * gb) / (gs + 2 * es * uu) ^ 2 := by
  have hder : HasDerivAt (fun uu ↦ (gb + 2 * eb * uu) / (gs + 2 * es * uu)) _ uu :=
    (((hasDerivAt_id' _).const_mul (2 * eb)).const_add gb).fun_div (((hasDerivAt_id' _).const_mul (2 * es)).const_add gs) (by positivity)
  rw [hder.deriv]
  ring

/-- For equal, additive bonds, the coefficient of (N/16)^(1/3) in the energy of the truncated octahedra is zero. -/
theorem truncated_octahedron_edge_coefficient_zero_for_equal_bonds (J : ℝ) (hJ : 0 < J) :
    36 * 5 * J / 2 - 63 * (4 * J / 2) / 4 - 39 * 3 * J / 2 = 0 := by
  ring

end EdgeEnergiesOfSmallCrystalsCube
